import Mathlib

/-!
# Metal fractions of Ti⁴⁺ levels from the L₂,₃ white line

In an octahedral Ti⁴⁺ cluster, the antibonding t2g and eg levels are empty and offer 6 and 4 holes to electrons excited from the 2p shell. The white-line area is the integral of the absorption cross-section divided by photon energy, averaged over polarization. The excited electron is assumed to stay in its level, without further excitations, so each set contributes an area proportional to its number of holes times its metal fraction, the 3d weight of the level. These fractions are pt for t2g and pe for eg, both positive. The total area in units of the area per 3d hole is hs = 6·pt + 4·pe, and the ratio of the t2g area to the eg area is rhos = 6·pt/(4·pe).
-/

open Real

namespace MetalFractionsOfTiLevelsFrom

/-- The metal fraction of the t2g levels equals hs·rhos/(6·(1 + rhos)), where hs is the scaled total area and rhos the t2g-to-eg area ratio. -/
theorem t2g_metal_fraction_from_total_area_and_ratio (pt pe hs rhos : ℝ) (hpt : 0 < pt) (hpe : 0 < pe) (ehs : hs = 6 * pt + 4 * pe)
    (erhos : rhos = 6 * pt / (4 * pe)) :
    hs * rhos / (6 * (1 + rhos)) = pt := by
  subst erhos ehs
  field_simp
  ring

/-- The metal fraction of the eg levels equals hs/(4·(1 + rhos)), where hs is the scaled total area and rhos the t2g-to-eg area ratio. -/
theorem eg_metal_fraction_from_total_area_and_ratio (pt pe hs rhos : ℝ) (hpt : 0 < pt) (hpe : 0 < pe) (ehs : hs = 6 * pt + 4 * pe)
    (erhos : rhos = 6 * pt / (4 * pe)) :
    hs / (4 * (1 + rhos)) = pe := by
  subst erhos ehs
  field_simp
  ring

end MetalFractionsOfTiLevelsFrom
